import Mathlib

/-!
# Coverage dependence of vacancy-assisted SiBr₂ desorption from Br–Si(100)

In this model of Br–Si(100), sites carry Br independently with probability x, the coverage. A doubly brominated dimer forms SiBr₂ and a freed Si atom. This step reverses with rate constant k_r, or the atom escapes to each bare neighbouring site with rate constant k_e, after which SiBr₂ desorbs.

For one dimer and one escape site, the yield is proportional to x²(1 − x) at initial coverage x. With n bare escape sites and ep = k_e/k_r, the escape probability is p(n) = n·ep/(1 + n·ep). If instead the two dimer sites have correlation coefficient rho, Ycor is the probability that both carry Br while one independent escape site is bare. In a randomly mixed layer with fast reversal and no Br supply, the coverage falls at a rate proportional to x²(1 − x).
-/

open Real

namespace CoverageDependenceOfVacancyAssistedSibr

/-- For positive coverage x, the coverage factor x²(1 − x) of the yield has derivative x(2 − 3x) with respect to x. -/
theorem deriv_coverage_factor (x : ℝ) (hx : 0 < x) :
    deriv (fun x ↦ x ^ 2 * (1 - x)) x = x * (2 - 3 * x) := by
  have hder : HasDerivAt (fun x ↦ x ^ 2 * (1 - x)) _ x :=
    ((hasDerivAt_id' _).fun_pow 2).fun_mul ((hasDerivAt_id' _).const_sub 1)
  rw [hder.deriv]
  ring

/-- For ep > 0 and nonzero denominators, the second difference p(n + 2) − 2p(n + 1) + p(n) of the escape probability in the number of bare escape sites equals −2·ep²/[(1 + n·ep)(1 + (n + 1)·ep)(1 + (n + 2)·ep)]. -/
theorem second_difference_escape_probability (ep n : ℝ) (hep : 0 < ep) (hne : 1 + (n + 2) * ep ≠ 0) (hne1 : 1 + (n + 1) * ep ≠ 0)
    (hne2 : 1 + n * ep ≠ 0)
    (hne3 : (1 + n * ep) * (1 + (n + 1) * ep) * (1 + (n + 2) * ep) ≠ 0) :
    (n + 2) * ep / (1 + (n + 2) * ep) - 2 * (n + 1) * ep / (1 + (n + 1) * ep) + n * ep / (1 + n * ep) = (-2) * ep ^ 2 / ((1 + n * ep) * (1 + (n + 1) * ep) * (1 + (n + 2) * ep)) := by
  grind

/-- For positive coverage x and positive correlation rho, the probability Ycor = [x² + rho·x(1 − x)](1 − x) of a doubly brominated dimer with a bare escape site factors as x(1 − x)[(1 − rho)x + rho]. -/
theorem correlated_coverage_factor_factorization (x rho Ycor : ℝ) (hx : 0 < x) (hrho : 0 < rho)
    (eYcor : Ycor = (x ^ 2 + rho * x * (1 - x)) * (1 - x)) :
    Ycor = x * (1 - x) * ((1 - rho) * x + rho) := by
  subst eYcor
  ring

/-- For x > 0 and x ≠ 1, the derivative of ln(x/(1 − x)) − 1/x with respect to x is 1/[x²(1 − x)], the reciprocal of the coverage factor in the rate of Br loss. -/
theorem deriv_depletion_integral_eq_inv_coverage_factor (x : ℝ) (hx : 0 < x) (hne : 1 - x ≠ 0) (hne1 : x ^ 2 * (1 - x) ≠ 0) :
    deriv (fun x ↦ log (x / (1 - x)) - 1 / x) x = 1 / (x ^ 2 * (1 - x)) := by
  have hder : HasDerivAt (fun x ↦ log (x / (1 - x)) - 1 / x) _ x :=
    (((hasDerivAt_id' _).fun_div ((hasDerivAt_id' _).const_sub 1) hne).log (by positivity)).fun_sub ((hasDerivAt_const _ 1).fun_div (hasDerivAt_id' _) (by positivity))
  rw [hder.deriv]
  field_simp
  ring

end CoverageDependenceOfVacancyAssistedSibr
